import Mathlib

/-!
# Reaction-limited oxidation of a silicon wire in a viscous oxide shell

A silicon wire's rigid cylindrical core of radius a oxidizes inside an incompressible Newtonian oxide shell of uniform viscosity et and traction-free outer radius b. Each silicon volume becomes g > 1 volumes of oxide. The core recedes at speed v = −da/dt, and the oxide at radius r flows outward with velocity Cf/r, where Cf = (g−1)va. Stresses are measured from the gas pressure and are positive in tension.

Growth is reaction-limited, with v = vv·exp(−z). Here vv is the stress-free speed, and z = PV/(k_BT) is the barrier added by the compressive normal interface stress P, in units of the thermal energy k_BT; V is the activation volume. The flow gives P = 2·et·(g−1)fv/a with f = 1−a²/b². Hence a = q·exp(−z)/z, with the length q = 2·et·(g−1)f·V·vv/(k_BT). In the derivative with respect to z, f and therefore q are held constant.
-/

open Real

namespace ReactionLimitedOxidationOfASilicon

/-- For the radial oxide velocity Cf/r, the radial strain rate d(Cf/r)/dr and the hoop strain rate Cf/r² add to zero. -/
theorem radial_and_hoop_strain_rates_sum_to_zero (r Cf : ℝ) (hr : 0 < r) (hCf : 0 < Cf) :
    deriv (fun r ↦ Cf / r) r + Cf / r ^ 2 = 0 := by
  have hder : HasDerivAt (fun r ↦ Cf / r) _ r :=
    (hasDerivAt_const _ Cf).fun_div (hasDerivAt_id' _) (by positivity)
  rw [hder.deriv]
  ring

/-- With the hydrostatic pressure taken as p = −2·et·Cf/b², the Newtonian radial stress −p + 2·et·d(Cf/r)/dr equals 2·et·Cf·(1/b² − 1/r²). -/
theorem radial_stress_in_oxide_shell (r b et Cf : ℝ) (hr : 0 < r) (hb : 0 < b) (het : 0 < et) (hCf : 0 < Cf) :
    2 * et * Cf / b ^ 2 + 2 * et * deriv (fun r ↦ Cf / r) r = 2 * et * Cf * (1 / b ^ 2 - 1 / r ^ 2) := by
  have hder : HasDerivAt (fun r ↦ Cf / r) _ r :=
    (hasDerivAt_const _ Cf).fun_div (hasDerivAt_id' _) (by positivity)
  rw [hder.deriv]
  ring

/-- For the core radius a = q·exp(−z)/z with q held constant and the recession speed v = vv·exp(−z), the time per unit increase of the added barrier, dt/dz = −(da/dz)/v, equals (q/vv)·(1 + z)/z². -/
theorem recession_time_per_unit_added_barrier_at_frozen_geometric_factor (vv z q : ℝ) (hvv : 0 < vv) (hz : 0 < z) (hq : 0 < q) :
    (-deriv (fun z ↦ q * exp (-z) / z) z) / (vv * exp (-z)) = q / vv * (1 + z) / z ^ 2 := by
  have hder : HasDerivAt (fun z ↦ q * exp (-z) / z) _ z :=
    ((hasDerivAt_id' _).fun_neg.exp.const_mul q).fun_div (hasDerivAt_id' _) (by positivity)
  rw [hder.deriv]
  field_simp
  ring

end ReactionLimitedOxidationOfASilicon
